import Mathlib

/-!
# Locating an ethanol layer on alumina from a force curve

A force curve in ethanol on basal-plane alumina shows a repulsive maximum, an attractive extremum and a second repulsive maximum. The tip apex is taken as one ethanol molecule, so the force is k_BT times the height derivative of the logarithm of the liquid's density. This logarithm is modelled as a damped oscillation with height.

x is the distance outward from the first maximum, w is 2π divided by the layer spacing, and q is the inverse decay length. The repulsive maxima have heights ya and yb and lever deflections fa and fb; the deflection between them is −fm. bs is a common zero offset of the three deflections.

For zero offset, Ls = ln(fa/fb) is the layer spacing divided by the decay length. The density peak lies gs·(yb − ya) above ya.
-/

open Real

namespace LocatingAnEthanolLayerOnAlumina

/-- The force, divided by its value at the first repulsive maximum, has the derivative −(w² + q²)/w · exp(−qx) · sin(wx) with respect to the distance x. -/
theorem deriv_damped_layer_force (x q w : ℝ) (hx : 0 < x) (hq : 0 < q) (hw : 0 < w) :
    deriv (fun x ↦ exp ((-q) * x) * (cos (w * x) + q / w * sin (w * x))) x = (-(w ^ 2 + q ^ 2)) / w * exp ((-q) * x) * sin (w * x) := by
  have hder : HasDerivAt (fun x ↦ exp ((-q) * x) * (cos (w * x) + q / w * sin (w * x))) _ x :=
    ((hasDerivAt_id' _).const_mul (-q)).exp.fun_mul (((hasDerivAt_id' _).const_mul w).cos.fun_add (((hasDerivAt_id' _).const_mul w).sin.const_mul (q / w)))
  rw [hder.deriv]
  field_simp
  ring

/-- With the offset bs = (fa·fb − fm²)/(fa + fb + 2fm) subtracted from all three deflections, the square of the middle one equals the product of the outer two. -/
theorem offset_gives_geometric_deflections (fa fb fm bs : ℝ) (hfa : 0 < fa) (hfb : 0 < fb) (hfm : 0 < fm)
    (ebs : bs = (fa * fb - fm ^ 2) / (fa + fb + 2 * fm)) :
    ((-fm) - bs) ^ 2 = (fa - bs) * (fb - bs) := by
  subst ebs
  field_simp
  ring

/-- The derivative of the zero offset with respect to the first deflection fa is (fb − bs)/(fa + fb + 2fm). -/
theorem deriv_offset_wrt_first_deflection (fa fb fm bs : ℝ) (hfa : 0 < fa) (hfb : 0 < fb) (hfm : 0 < fm)
    (ebs : bs = (fa * fb - fm ^ 2) / (fa + fb + 2 * fm)) :
    deriv (fun fa ↦ (fa * fb - fm ^ 2) / (fa + fb + 2 * fm)) fa = (fb - bs) / (fa + fb + 2 * fm) := by
  subst ebs
  have hder : HasDerivAt (fun fa ↦ (fa * fb - fm ^ 2) / (fa + fb + 2 * fm)) _ fa :=
    (((hasDerivAt_id' _).mul_const fb).sub_const (fm ^ 2)).fun_div (((hasDerivAt_id' _).add_const fb).add_const (2 * fm)) (by positivity)
  rw [hder.deriv]
  field_simp

/-- The derivative of the density peak's height with respect to the first deflection fa is the layer spacing yb − ya divided by fa·(4π² + Ls²). -/
theorem deriv_density_peak_height_wrt_first_deflection (ya yb fa fb Ls : ℝ) (hya : 0 < ya) (hyb : 0 < yb) (hfa : 0 < fa) (hfb : 0 < fb)
    (hne : fa * (4 * π ^ 2 + Ls ^ 2) ≠ 0) (eLs : Ls = log (fa / fb)) :
    deriv (fun fa ↦ ya + (yb - ya) * (1 / 4 + arctan (log (fa / fb) / (2 * π)) / (2 * π))) fa = (yb - ya) / (fa * (4 * π ^ 2 + Ls ^ 2)) := by
  subst eLs
  have hder : HasDerivAt (fun fa ↦ ya + (yb - ya) * (1 / 4 + arctan (log (fa / fb) / (2 * π)) / (2 * π))) _ fa :=
    (((((((hasDerivAt_id' _).div_const fb).log (by positivity)).div_const (2 * π)).arctan.div_const (2 * π)).const_add (1 / 4)).const_mul (yb - ya)).const_add ya
  rw [hder.deriv]
  field_simp
  ring

/-- The squared derivatives of the density peak's height with respect to the heights ya and yb of the two force maxima add up to (1 − gs)² + gs². -/
theorem sum_sq_density_peak_height_derivs_wrt_heights (ya yb fa fb Ls gs : ℝ) (hya : 0 < ya) (hyb : 0 < yb) (hfa : 0 < fa) (hfb : 0 < fb)
    (eLs : Ls = log (fa / fb)) (egs : gs = 1 / 4 + arctan (Ls / (2 * π)) / (2 * π)) :
    (deriv (fun ya ↦ ya + (yb - ya) * (1 / 4 + arctan (log (fa / fb) / (2 * π)) / (2 * π))) ya) ^ 2 + (deriv (fun yb ↦ ya + (yb - ya) * (1 / 4 + arctan (log (fa / fb) / (2 * π)) / (2 * π))) yb) ^ 2 = (1 - gs) ^ 2 + gs ^ 2 := by
  subst egs eLs
  have hder1 : HasDerivAt (fun ya ↦ ya + (yb - ya) * (1 / 4 + arctan (log (fa / fb) / (2 * π)) / (2 * π))) _ ya :=
    (hasDerivAt_id' _).fun_add (((hasDerivAt_id' _).const_sub yb).mul_const (1 / 4 + arctan (log (fa / fb) / (2 * π)) / (2 * π)))
  have hder2 : HasDerivAt (fun yb ↦ ya + (yb - ya) * (1 / 4 + arctan (log (fa / fb) / (2 * π)) / (2 * π))) _ yb :=
    (((hasDerivAt_id' _).sub_const ya).mul_const (1 / 4 + arctan (log (fa / fb) / (2 * π)) / (2 * π))).const_add ya
  rw [hder1.deriv, hder2.deriv]
  ring

end LocatingAnEthanolLayerOnAlumina
